import Mathlib

/-!
# Electron density and electric field in a screened ion plasma

A metal is modelled as a continuous fluid of positive ions and a free electron gas at zero temperature, with two spin states per wave vector.

In the first theorem, mel is the electron mass, hb the reduced Planck constant ħ, en the Fermi energy of a uniform electron gas, and nE the total electron number density of the gas with that Fermi energy.

In the second theorem, a standing density wave runs along x. There el is the positive elementary charge, ep the vacuum permittivity ε₀, qq the wave number and xx the position along x. The ionic charge density changes by el·aa·sin(qq·xx) and the electron number density by bb·sin(qq·xx), so the net charge density is el·(aa − bb)·sin(qq·xx).
-/

open Real

namespace ElectronDensityAndElectricFieldIn

/-- The derivative of the electron number density of a uniform free electron gas with respect to its Fermi energy is three times the density divided by twice the Fermi energy. -/
theorem deriv_electron_density_wrt_fermi_energy (mel hb en nE : ℝ) (hmel : 0 < mel) (hhb : 0 < hb) (hen : 0 < en)
    (enE : nE = (√(2 * mel * en / hb ^ 2)) ^ 3 / (3 * π ^ 2)) :
    deriv (fun en ↦ (√(2 * mel * en / hb ^ 2)) ^ 3 / (3 * π ^ 2)) en = 3 * nE / (2 * en) := by
  subst enE
  have hder : HasDerivAt (fun en ↦ (√(2 * mel * en / hb ^ 2)) ^ 3 / (3 * π ^ 2)) _ en :=
    (((((hasDerivAt_id' _).const_mul (2 * mel)).div_const (hb ^ 2)).sqrt (by positivity)).fun_pow 3).div_const (3 * π ^ 2)
  rw [hder.deriv]
  grind

/-- The electric field −el·(aa − bb)·cos(qq·xx)/(ep·qq) satisfies Gauss's law for the density wave: its derivative with respect to xx is the net charge density divided by the vacuum permittivity. -/
theorem deriv_field_eq_net_charge_density_div_permittivity (el ep qq xx aa bb : ℝ) (hel : 0 < el) (hep : 0 < ep) (hqq : 0 < qq) (hxx : 0 < xx)
    (haa : 0 < aa) (hbb : 0 < bb) :
    deriv (fun xx ↦ (-el) * (aa - bb) * cos (qq * xx) / (ep * qq)) xx = el * (aa - bb) * sin (qq * xx) / ep := by
  have hder : HasDerivAt (fun xx ↦ (-el) * (aa - bb) * cos (qq * xx) / (ep * qq)) _ xx :=
    (((hasDerivAt_id' _).const_mul qq).cos.const_mul ((-el) * (aa - bb))).div_const (ep * qq)
  rw [hder.deriv]
  field_simp

end ElectronDensityAndElectricFieldIn
